import Mathlib

/-!
# Stoner parameter and enhancement from susceptibility and heat capacity

A paramagnetic metal is modelled as a rigid band with mean-field interaction energy I·N↑N↓ per atom; Jx is the Stoner parameter I, Nel = N↑ + N↓ and mag = N↑ − N↓. The density of states n per spin and atom at the Fermi energy is n0, and sv is the enhancement S = 1/(1 − In).

The premises are the molar spin susceptibility χ = 2μ₀N_A μ_B² nS and the linear heat capacity coefficient γ = (2π²/3)N_A k_B² n. The rescaled measured quantities are gv = 3γ/(2π²N_A k_B²), equal to n, and qv = χ/(2μ₀N_A μ_B²), equal to sv·gv. Inverting gives I = 1/gv − 1/qv = (1 − 1/sv)/n0 and In = 1 − gv/qv = 1 − 1/sv. The ferromagnetic threshold is In = 1. The derivatives below are coefficients of first-order error propagation.
-/

open Real

namespace StonerParameterAndEnhancementFromSusceptibility

/-- With N↑ = (N + m)/2 and N↓ = (N − m)/2, the interaction energy I·N↑N↓ equals IN²/4 − Im²/4. -/
theorem interaction_energy_in_terms_of_moment (mag Jx Nel : ℝ) (hmag : 0 < mag) (hJx : 0 < Jx) (hNel : 0 < Nel) :
    Jx * ((Nel + mag) / 2) * ((Nel - mag) / 2) = Jx * Nel ^ 2 / 4 - Jx * mag ^ 2 / 4 := by
  ring

/-- At fixed γ and for S ≠ 1, the inferred Stoner parameter has the logarithmic derivative (χ/I)·∂I/∂χ = 1/(S − 1). -/
theorem log_derivative_of_stoner_parameter_wrt_susceptibility (gv sv : ℝ) (hgv : 0 < gv) (hsv : 0 < sv) (hne : 1 / gv - 1 / (sv * gv) ≠ 0)
    (hne1 : sv - 1 ≠ 0) :
    sv * gv * deriv (fun qv ↦ 1 / gv - 1 / qv) (sv * gv) / (1 / gv - 1 / (sv * gv)) = 1 / (sv - 1) := by
  have hder : HasDerivAt (fun qv ↦ 1 / gv - 1 / qv) _ (sv * gv) :=
    ((hasDerivAt_const _ 1).fun_div (hasDerivAt_id' _) (by positivity)).const_sub (1 / gv)
  rw [hder.deriv]
  field_simp
  ring

/-- At fixed γ, the inferred product In satisfies χ·∂(In)/∂χ = 1/S. -/
theorem sensitivity_of_stoner_product_to_susceptibility (gv sv : ℝ) (hgv : 0 < gv) (hsv : 0 < sv) :
    sv * gv * deriv (fun qv ↦ 1 - gv / qv) (sv * gv) = 1 / sv := by
  have hder : HasDerivAt (fun qv ↦ 1 - gv / qv) _ (sv * gv) :=
    ((hasDerivAt_const _ gv).fun_div (hasDerivAt_id' _) (by positivity)).const_sub 1
  rw [hder.deriv]
  field_simp
  ring

/-- At fixed n, the enhancement 1/(1 − In), evaluated at I = (1 − 1/S)/n, has the logarithmic derivative (I/S)·∂S/∂I = S − 1. -/
theorem log_derivative_of_enhancement_wrt_stoner_parameter (n0 sv : ℝ) (hn0 : 0 < n0) (hsv : 0 < sv) (hne : 1 - (1 - 1 / sv) / n0 * n0 ≠ 0) :
    (1 - 1 / sv) / n0 * deriv (fun Jx ↦ 1 / (1 - Jx * n0)) ((1 - 1 / sv) / n0) * (1 - (1 - 1 / sv) / n0 * n0) = sv - 1 := by
  have hder : HasDerivAt (fun Jx ↦ 1 / (1 - Jx * n0)) _ ((1 - 1 / sv) / n0) :=
    (hasDerivAt_const _ 1).fun_div (((hasDerivAt_id' _).mul_const n0).const_sub 1) (by positivity)
  rw [hder.deriv]
  field_simp
  ring

/-- With In = 1 − 1/S and S ≠ 1, the fraction 1/(In) − 1 by which n must rise at fixed I to reach the ferromagnetic threshold equals 1/(S − 1). -/
theorem threshold_margin_in_terms_of_enhancement (sv : ℝ) (hsv : 0 < sv) (hne : 1 - 1 / sv ≠ 0) (hne1 : sv - 1 ≠ 0) :
    1 / (1 - 1 / sv) - 1 = 1 / (sv - 1) := by
  field_simp
  ring

/-- For S ≠ 1, the fractional margin 1/(S − 1) to the ferromagnetic threshold satisfies S·d[1/(S − 1)]/dS = −S/(S − 1)². -/
theorem sensitivity_of_threshold_margin_to_enhancement (sv : ℝ) (hsv : 0 < sv) (hne : sv - 1 ≠ 0) (hne1 : (sv - 1) ^ 2 ≠ 0) :
    sv * deriv (fun sv ↦ 1 / (sv - 1)) sv = (-sv) / (sv - 1) ^ 2 := by
  have hder : HasDerivAt (fun sv ↦ 1 / (sv - 1)) _ sv :=
    (hasDerivAt_const _ 1).fun_div ((hasDerivAt_id' _).sub_const 1) hne
  rw [hder.deriv]
  ring

end StonerParameterAndEnhancementFromSusceptibility
